import Mathlib

/-!
# Silicon deposition from a tetrahalide in a closed vessel with hydrogen

A tetrahalide SiX₄ (X = Cl, Br or I) is fed to solid silicon and hydrogen in a closed vessel at fixed temperature and volume. The gases are ideal, and the only halides are SiX₄, SiX₂ and HX, with equilibrium pressures x, y and z. The feed pressure pf is the pressure of SiX₄ before reaction. The deposit is the amount of silicon deposited, stated as an equivalent gas pressure, and is negative for etching.

H₂ starts at pressure ph and is not replenished, so its equilibrium pressure is ph − z/2. K3 = z²/(y(ph − z/2)) is the equilibrium constant of SiX₂ + H₂ = Si + 2 HX, which gives y = 2z²/(K3(2ph − z)). The number q abbreviates √(1 + K3/4). The HX pressure is zq at the largest deposit and zqc at the crossover from deposition to etching.
-/

open Real

namespace SiliconDepositionFromATetrahalideIn

/-- If the halogen balance holds, the deposit pf − x − y equals a quarter of the HX pressure minus half the SiX₂ pressure. -/
theorem deposit_from_hx_and_six2_pressures (x y z pf : ℝ) (hx : 0 < x) (hy : 0 < y) (hz : 0 < z) (epf : pf = x + y / 2 + z / 4) :
    pf - x - y = z / 4 - y / 2 := by
  subst epf
  ring

/-- At the HX pressure zq, the derivative of half the SiX₂ pressure with respect to the HX pressure is 1/4. The deposit z/4 − y/2 is therefore stationary there. -/
theorem deposit_stationary_at_zq (ph K3 q zq : ℝ) (hph : 0 < ph) (hK3 : 0 < K3) (hne : K3 * (2 * ph - zq) ≠ 0)
    (eq : q = √(1 + K3 / 4)) (ezq : zq = 2 * ph * (q - 1) / q) :
    deriv (fun z ↦ 2 * z ^ 2 / (K3 * (2 * ph - z)) / 2) zq = 1 / 4 := by
  subst ezq eq
  have hder : HasDerivAt (fun z ↦ 2 * z ^ 2 / (K3 * (2 * ph - z)) / 2) _ (2 * ph * (√(1 + K3 / 4) - 1) / √(1 + K3 / 4)) :=
    ((((hasDerivAt_id' _).fun_pow 2).const_mul 2).fun_div (((hasDerivAt_id' _).const_sub (2 * ph)).const_mul K3) (by positivity)).div_const 2
  rw [hder.deriv]
  grind

/-- At the HX pressure zqc, the equilibrium pressure of SiX₂ is half that of HX, so the deposit z/4 − y/2 is zero. -/
theorem six2_pressure_is_half_hx_pressure_at_crossover (ph K3 q zqc : ℝ) (hph : 0 < ph) (hK3 : 0 < K3) (hne : K3 * (2 * ph - zqc) ≠ 0)
    (eq : q = √(1 + K3 / 4)) (ezqc : zqc = 2 * ph * (q ^ 2 - 1) / q ^ 2) :
    2 * zqc ^ 2 / (K3 * (2 * ph - zqc)) = zqc / 2 := by
  subst ezqc eq
  field_simp
  rw [Real.sq_sqrt (by positivity)]
  ring

end SiliconDepositionFromATetrahalideIn
